import Mathlib

/-!
# Hydrogen demand for stripping a dichalcogenide film

A film of pure solid MX₂ is reduced by MX₂ + 2 H₂ = M + 2 H₂X, with ideal gases, uniform temperature and an equilibrated outlet. The symbol q is the equilibrium pressure ratio p(H₂X)/p(H₂), and v is the feed saturation: n moles of H₂ enter with v·q·n moles of H₂X. Reducing ξ moles of film then demands n/ξ = N = 2(1 + q)/(q − v·q) for v < 1, if the gas holds only H₂ and H₂X.

When X₂ vapour is admitted through H₂X = H₂ + ½ X₂, w is the amount of X carried by X₂ divided by that carried by H₂X at the outlet. Hydrogen conservation and the X balance give 2ξ/n = q(1 + w)(1 + v·q)/(1 + q) − v·q. These balances are premises; the theorems rearrange them algebraically.
-/

open Real

namespace HydrogenDemandForStrippingADichalcogenide

/-- For positive q and v and nonzero denominators, the hydrogen demand N = 2(1 + q)/(q − v·q) equals the pure-hydrogen demand 2(1 + 1/q) divided by 1 − v. -/
theorem demand_eq_pure_hydrogen_demand_div_one_sub_saturation (q v : ℝ) (hq : 0 < q) (hv : 0 < v) (hne : q - v * q ≠ 0) (hne1 : 1 - v ≠ 0) :
    2 * (1 + q) / (q - v * q) = 2 * (1 + 1 / q) / (1 - v) := by
  field_simp
  ring

/-- For positive q, w and v and nonzero denominators, the demand n/ξ given by the X balance with X₂ vapour equals N/(1 + η), where N is the demand without vapour and η = w(1 + v·q)/(1 − v). -/
theorem demand_with_vapour_eq_demand_without_div_vapour_factor (q w v : ℝ) (hq : 0 < q) (hw : 0 < w) (hv : 0 < v)
    (hne : q * (1 + w) * (1 + v * q) / (1 + q) - v * q ≠ 0)
    (hne1 : 1 + w * (1 + v * q) / (1 - v) ≠ 0) (hne2 : q - v * q ≠ 0) (hne3 : 1 - v ≠ 0) :
    2 / (q * (1 + w) * (1 + v * q) / (1 + q) - v * q) = 2 * (1 + q) / (q - v * q) / (1 + w * (1 + v * q) / (1 - v)) := by
  field_simp
  ring

end HydrogenDemandForStrippingADichalcogenide
